import Mathlib

/-!
# Coagulation of a titania aerosol with a size-independent collision coefficient

Titania primary particles, all single at time zero, collide in a well-mixed parcel of gas and join permanently into clusters. No particles are created, broken up or lost to walls, and the collision coefficient is the same for all pairs of sizes. Concentrations are numbers per inlet volume of the parcel. m is the initial concentration of singles, tau the time, and kap the constant collision coefficient: clusters of two different sizes collide at the rate kap times the product of their concentrations. st = kap·m·tau/2 is the dimensionless time. Nt is the total cluster concentration; f1, f2 and f3 are those of singles, pairs and triples. w = st/(1 + st) is the ratio of the concentrations of successive sizes. For a time-dependent collision coefficient a + b·tau, sv = m(a·tau + b·tau²/2)/2 replaces st.
-/

open Real

namespace CoagulationOfATitaniaAerosolWith

/-- The total cluster concentration m/(1 + st) changes in time at the rate −kap·Nt²/2. -/
theorem total_concentration_satisfies_rate_equation (kap m tau st Nt : ℝ) (hkap : 0 < kap) (hm : 0 < m) (htau : 0 < tau)
    (est : st = kap * m * tau / 2) (eNt : Nt = m / (1 + st)) :
    deriv (fun tau ↦ m / (1 + kap * m * tau / 2)) tau = (-kap) * Nt ^ 2 / 2 := by
  subst eNt est
  have hder : HasDerivAt (fun tau ↦ m / (1 + kap * m * tau / 2)) _ tau :=
    (hasDerivAt_const _ m).fun_div ((((hasDerivAt_id' _).const_mul (kap * m)).div_const 2).const_add 1) (by positivity)
  rw [hder.deriv]
  field_simp
  ring

/-- The concentration of singles m/(1 + st)² changes in time at the rate −kap·Nt·f1. -/
theorem singles_concentration_satisfies_rate_equation (kap m tau st Nt f1 : ℝ) (hkap : 0 < kap) (hm : 0 < m) (htau : 0 < tau)
    (est : st = kap * m * tau / 2) (eNt : Nt = m / (1 + st)) (ef1 : f1 = m / (1 + st) ^ 2) :
    deriv (fun tau ↦ m / (1 + kap * m * tau / 2) ^ 2) tau = (-kap) * Nt * f1 := by
  subst ef1 eNt est
  have hder : HasDerivAt (fun tau ↦ m / (1 + kap * m * tau / 2) ^ 2) _ tau :=
    (hasDerivAt_const _ m).fun_div (((((hasDerivAt_id' _).const_mul (kap * m)).div_const 2).const_add 1).fun_pow 2) (by positivity)
  rw [hder.deriv]
  field_simp
  ring

/-- The time derivative of the pair concentration m·st/(1 + st)³ equals the rate of formation from two singles, kap·f1²/2, minus the rate of loss by collisions, kap·Nt·f2. -/
theorem pairs_concentration_satisfies_rate_equation (kap m tau st Nt f1 f2 : ℝ) (hkap : 0 < kap) (hm : 0 < m) (htau : 0 < tau)
    (est : st = kap * m * tau / 2) (eNt : Nt = m / (1 + st)) (ef1 : f1 = m / (1 + st) ^ 2)
    (ef2 : f2 = m * st / (1 + st) ^ 3) :
    deriv (fun tau ↦ m * (kap * m * tau / 2) / (1 + kap * m * tau / 2) ^ 3) tau = kap * f1 ^ 2 / 2 - kap * Nt * f2 := by
  subst ef2 ef1 eNt est
  have hder : HasDerivAt (fun tau ↦ m * (kap * m * tau / 2) / (1 + kap * m * tau / 2) ^ 3) _ tau :=
    ((((hasDerivAt_id' _).const_mul (kap * m)).div_const 2).const_mul m).fun_div (((((hasDerivAt_id' _).const_mul (kap * m)).div_const 2).const_add 1).fun_pow 3) (by positivity)
  rw [hder.deriv]
  field_simp
  ring

/-- The time derivative of the triple concentration m·st²/(1 + st)⁴ equals the rate of formation from a single and a pair, kap·f1·f2, minus the rate of loss by collisions, kap·Nt·f3. -/
theorem triples_concentration_satisfies_rate_equation (kap m tau st Nt f1 f2 f3 : ℝ) (hkap : 0 < kap) (hm : 0 < m) (htau : 0 < tau)
    (est : st = kap * m * tau / 2) (eNt : Nt = m / (1 + st)) (ef1 : f1 = m / (1 + st) ^ 2)
    (ef2 : f2 = m * st / (1 + st) ^ 3) (ef3 : f3 = m * st ^ 2 / (1 + st) ^ 4) :
    deriv (fun tau ↦ m * (kap * m * tau / 2) ^ 2 / (1 + kap * m * tau / 2) ^ 4) tau = kap * f1 * f2 - kap * Nt * f3 := by
  subst ef3 ef2 ef1 eNt est
  have hder : HasDerivAt (fun tau ↦ m * (kap * m * tau / 2) ^ 2 / (1 + kap * m * tau / 2) ^ 4) _ tau :=
    (((((hasDerivAt_id' _).const_mul (kap * m)).div_const 2).fun_pow 2).const_mul m).fun_div (((((hasDerivAt_id' _).const_mul (kap * m)).div_const 2).const_add 1).fun_pow 4) (by positivity)
  rw [hder.deriv]
  field_simp
  ring

/-- One minus the share of the primary particles held in singles, pairs and triples, (1 − w)²(1 + 2w + 3w²), equals 4w³ − 3w⁴. -/
theorem primary_particle_share_of_clusters_of_four_or_more (w : ℝ) (hw : 0 < w) :
    1 - (1 - w) ^ 2 * (1 + 2 * w + 3 * w ^ 2) = 4 * w ^ 3 - 3 * w ^ 4 := by
  ring

/-- With a collision coefficient a + b·tau that rises linearly in time, the pair concentration m·sv/(1 + sv)³ satisfies the rate equation for pairs. The concentrations of singles and of all clusters in it are m/(1 + sv)² and m/(1 + sv). -/
theorem pairs_rate_equation_with_linearly_rising_collision_coefficient (m tau a b sv : ℝ) (hm : 0 < m) (htau : 0 < tau) (ha : 0 < a) (hb : 0 < b)
    (esv : sv = m * (a * tau + b * tau ^ 2 / 2) / 2) :
    deriv (fun tau ↦ m * (m * (a * tau + b * tau ^ 2 / 2) / 2) / (1 + m * (a * tau + b * tau ^ 2 / 2) / 2) ^ 3) tau = (a + b * tau) * ((m / (1 + sv) ^ 2) ^ 2 / 2 - m / (1 + sv) * m * sv / (1 + sv) ^ 3) := by
  subst esv
  have hder : HasDerivAt (fun tau ↦ m * (m * (a * tau + b * tau ^ 2 / 2) / 2) / (1 + m * (a * tau + b * tau ^ 2 / 2) / 2) ^ 3) _ tau :=
    ((((((hasDerivAt_id' _).const_mul a).fun_add ((((hasDerivAt_id' _).fun_pow 2).const_mul b).div_const 2)).const_mul m).div_const 2).const_mul m).fun_div (((((((hasDerivAt_id' _).const_mul a).fun_add ((((hasDerivAt_id' _).fun_pow 2).const_mul b).div_const 2)).const_mul m).div_const 2).const_add 1).fun_pow 3) (by positivity)
  rw [hder.deriv]
  field_simp
  ring

end CoagulationOfATitaniaAerosolWith
